import Mathlib

/-!
# Lyapunov exponents of a disordered wire from volume growth

A long phase-coherent disordered wire is built from independent, isotropic thin slices. Its transmission eigenvalues are 1/cosh²xₙ, with x₁ the smallest xₙ. The n-th Lyapunov exponent is the growth rate of the mean xₙ with wire length, here multiplied by the mean free path (slice thickness divided by the mean reflection probability of a thin slice).

The number w counts the propagating modes, or the Kramers pairs when strong spin–orbit scattering preserves time reversal; with time reversal broken, it counts the modes of one independent block of the scattering matrix. The level index is n, from 1 to w.

The premise is that the k largest exponents, counted with degeneracy, sum to k(2M + s − k)/(2(M + s)). Here M is the size of a slice's reflection matrix, and s is 1, 0 or −1 if that matrix is symmetric, unconstrained or antisymmetric.
-/

open Real

namespace LyapunovExponentsOfADisorderedWire

/-- With time-reversal and spin-rotation symmetry (M = w, s = 1), the sum of the w + 1 − n largest exponents minus the sum of the w − n largest is n/(w + 1). This difference is the n-th exponent. -/
theorem lyapunov_exponent_with_time_reversal_and_spin_rotation_symmetry (n w : ℝ) (hn : 0 < n) (hw : 0 < w) :
    (w + 1 - n) * (2 * w + 1 - (w + 1 - n)) / (2 * (w + 1)) - (w - n) * (2 * w + 1 - (w - n)) / (2 * (w + 1)) = n / (w + 1) := by
  field_simp
  ring

/-- With time reversal broken (M = w, s = 0), the sum of the w + 1 − n largest exponents minus the sum of the w − n largest is (1 + 2(n − 1))/(2(w − 1) + 2). This difference is the n-th exponent. -/
theorem lyapunov_exponent_with_broken_time_reversal (n w : ℝ) (hn : 0 < n) (hw : 0 < w) (hne : 2 * (w + 0) ≠ 0) (hne1 : 2 * (w - 1) + 2 ≠ 0) :
    (w + 1 - n) * (2 * w + 0 - (w + 1 - n)) / (2 * (w + 0)) - (w - n) * (2 * w + 0 - (w - n)) / (2 * (w + 0)) = (1 + 2 * (n - 1)) / (2 * (w - 1) + 2) := by
  ring

/-- With time reversal and strong spin–orbit scattering (M = 2w, s = −1), half the difference between the sums of the 2(w + 1 − n) and the 2(w − n) largest exponents is (1 + 4(n − 1))/(4(w − 1) + 2). This is the n-th exponent, which occurs twice in the sums. -/
theorem lyapunov_exponent_with_strong_spin_orbit_scattering (n w : ℝ) (hn : 0 < n) (hw : 0 < w) (hne : 2 * (2 * w + (-1)) ≠ 0)
    (hne1 : 4 * (w - 1) + 2 ≠ 0) :
    (2 * (w + 1 - n) * (2 * (2 * w) + (-1) - 2 * (w + 1 - n)) / (2 * (2 * w + (-1))) - 2 * (w - n) * (2 * (2 * w) + (-1) - 2 * (w - n)) / (2 * (2 * w + (-1)))) / 2 = (1 + 4 * (n - 1)) / (4 * (w - 1) + 2) := by
  ring

end LyapunovExponentsOfADisorderedWire
